import Mathlib

/-!
# Frequency slopes in charge pumping of border traps

A square wave of frequency f on a transistor gate makes oxide traps capture electrons and holes in turn, each for half a period. A trap at depth x from the channel interface captures the slower carrier in the time t0·exp(x/lam), where t0 is the capture time at the interface and lam the depth over which the capture rate falls by a factor e. The ratio of half-period to capture time is sx. For first-order capture and a much faster other carrier, the trap recombines 1 − exp(−sx) pairs per cycle.

For a uniform trap density and a sharp capture front, the charge recombined per cycle is q1 − q2·ln(f·t0). Here q2 is the drop in charge per unit of ln f, and q1 is the constant term. The pumping current is f times this charge. A slope against ln f is written as f times the derivative with respect to f.
-/

open Real

namespace FrequencySlopesInChargePumpingOf

/-- At fixed depth, the number of pairs that a trap recombines per cycle has the slope −sx·exp(−sx) against the logarithm of the frequency. -/
theorem recombined_pairs_slope_in_log_frequency (x lam f t0 sx : ℝ) (hx : 0 < x) (hlam : 0 < lam) (hf : 0 < f) (ht0 : 0 < t0)
    (esx : sx = exp ((-x) / lam) / (2 * f * t0)) :
    f * deriv (fun f ↦ 1 - exp (-(exp ((-x) / lam) / (2 * f * t0)))) f = (-sx) * exp (-sx) := by
  subst esx
  have hder : HasDerivAt (fun f ↦ 1 - exp (-(exp ((-x) / lam) / (2 * f * t0)))) _ f :=
    ((hasDerivAt_const _ (exp ((-x) / lam))).fun_div (((hasDerivAt_id' _).const_mul 2).mul_const t0) (by positivity)).fun_neg.exp.const_sub 1
  rw [hder.deriv]
  field_simp
  ring

/-- For a charge per cycle that is linear in ln f, the pumping current minus its slope against ln f, divided by f, equals the negative slope of the charge against ln f. -/
theorem charge_slope_from_pumping_current (f t0 q1 q2 : ℝ) (hf : 0 < f) (ht0 : 0 < t0) (hq1 : 0 < q1) (hq2 : 0 < q2) :
    (f * (q1 - q2 * log (f * t0)) - f * deriv (fun f ↦ f * (q1 - q2 * log (f * t0))) f) / f = (-f) * deriv (fun f ↦ q1 - q2 * log (f * t0)) f := by
  have hder1 : HasDerivAt (fun f ↦ f * (q1 - q2 * log (f * t0))) _ f :=
    (hasDerivAt_id' _).fun_mul (((((hasDerivAt_id' _).mul_const t0).log (by positivity)).const_mul q2).const_sub q1)
  have hder2 : HasDerivAt (fun f ↦ q1 - q2 * log (f * t0)) _ f :=
    ((((hasDerivAt_id' _).mul_const t0).log (by positivity)).const_mul q2).const_sub q1
  rw [hder1.deriv, hder2.deriv]
  field_simp
  ring

end FrequencySlopesInChargePumpingOf
